import Mathlib

/-!
# Spherical profile of a molten Sn–Bi joint between unequal pads

A molten Sn–Bi joint connects two parallel, coaxial circular pads: a board pad of radius a at height z = 0 and a package pad of radius b at height z = H. The solder is a weightless liquid at rest with uniform surface tension. Its surface is axisymmetric and meets both pads at their edges, and the joint transmits no vertical force.

Under these premises the square of the joint's radius at height z is u = a² + k·z − z², with k = (b² − a² + H²)/H. This profile is the starting point here. It describes part of a sphere whose centre lies on the axis at height k/2 and whose squared radius is a² + k²/4.
-/

open Real

namespace SphericalProfileOfAMoltenSn

/-- At the height H of the package pad, the squared radius given by the profile equals b². -/
theorem profile_meets_package_pad_edge (a b H : ℝ) (ha : 0 < a) (hb : 0 < b) (hH : 0 < H) :
    a ^ 2 + (b ^ 2 - a ^ 2 + H ^ 2) / H * H - H ^ 2 = b ^ 2 := by
  field_simp
  ring

/-- At height z, the squared radius u of the joint plus one quarter of the square of its derivative with respect to z equals the squared radius of the sphere, a² + k²/4. -/
theorem sq_radius_add_quarter_sq_deriv_eq_sphere_sq_radius (a b H z k u : ℝ) (ha : 0 < a) (hb : 0 < b) (hH : 0 < H) (hz : 0 < z)
    (ek : k = (b ^ 2 - a ^ 2 + H ^ 2) / H) (eu : u = a ^ 2 + k * z - z ^ 2) :
    u + (deriv (fun z ↦ a ^ 2 + (b ^ 2 - a ^ 2 + H ^ 2) / H * z - z ^ 2) z) ^ 2 / 4 = a ^ 2 + k ^ 2 / 4 := by
  subst eu ek
  have hder : HasDerivAt (fun z ↦ a ^ 2 + (b ^ 2 - a ^ 2 + H ^ 2) / H * z - z ^ 2) _ z :=
    (((hasDerivAt_id' _).const_mul ((b ^ 2 - a ^ 2 + H ^ 2) / H)).const_add (a ^ 2)).fun_sub ((hasDerivAt_id' _).fun_pow 2)
  rw [hder.deriv]
  ring

end SphericalProfileOfAMoltenSn
